import Mathlib

/-!
# Sensitivities of breakdown parameters in an Al₂O₃ film with field enhancement above a partial defect path

An Al₂O₃ film (thickness dd, area AA, constant voltage VV) is modelled as independent columns of m cubic cells; the first fully defective column breaks it. Failure rates are exponential in the local field. Each defective cell releases the fraction q of its initial voltage w = VV/m, shared equally among intact cells; y counts a column's defective cells, z its intact ones.

T1 and T2 (also tt) are the times to failed fractions 1/10 and 1 − 1/e; bf = 1/ln(T2/T1) is the Weibull slope divided by −ln ln(10/9). With rr the initial defect-density growth rate and bb = ∂ln(rr)/∂VV, at leading order in time the geometric mean C of the failure-rate enhancements has logarithm f = −ln(rr·(dd/m)³·tt) − ln(AA·m²/dd²)/m. For four cells, the inferred released fraction is sf = f/(bb·VV·(25/12 − 1)), 25/12 being the fourth harmonic number.
-/

open Real

namespace SensitivitiesOfBreakdownParametersInAn

/-- At fixed T2, the derivative of the scaled Weibull slope bf = 1/ln(T2/T1) with respect to the time T1 to failed fraction 1/10, multiplied by T1, equals bf/ln(T2/T1). -/
theorem scaled_weibull_slope_sensitivity_to_early_time (T1 T2 bf : ℝ) (hT1 : 0 < T1) (hT2 : 0 < T2) (hne : log (T2 / T1) ≠ 0)
    (ebf : bf = 1 / log (T2 / T1)) :
    T1 * deriv (fun T1 ↦ 1 / log (T2 / T1)) T1 = bf / log (T2 / T1) := by
  subst ebf
  have hder : HasDerivAt (fun T1 ↦ 1 / log (T2 / T1)) _ T1 :=
    (hasDerivAt_const _ 1).fun_div (((hasDerivAt_const _ T2).fun_div (hasDerivAt_id' _) (by positivity)).log (by positivity)) hne
  rw [hder.deriv]
  field_simp
  ring

/-- At fixed T1, the derivative of the scaled Weibull slope bf = 1/ln(T2/T1) with respect to the time T2 to failed fraction 1 − 1/e, multiplied by T2, equals −bf/ln(T2/T1). -/
theorem scaled_weibull_slope_sensitivity_to_late_time (T1 T2 bf : ℝ) (hT1 : 0 < T1) (hT2 : 0 < T2) (hne : log (T2 / T1) ≠ 0)
    (ebf : bf = 1 / log (T2 / T1)) :
    T2 * deriv (fun T2 ↦ 1 / log (T2 / T1)) T2 = (-bf) / log (T2 / T1) := by
  subst ebf
  have hder : HasDerivAt (fun T2 ↦ 1 / log (T2 / T1)) _ T2 :=
    (hasDerivAt_const _ 1).fun_div (((hasDerivAt_id' _).div_const T1).log (by positivity)) hne
  rw [hder.deriv]
  field_simp
  ring

/-- With the other quantities fixed, the derivative of the inferred ln C with respect to the initial defect-density growth rate rr, multiplied by rr, equals −1. -/
theorem log_mean_enhancement_sensitivity_to_defect_growth_rate (m rr dd tt AA : ℝ) (hm : 0 < m) (hrr : 0 < rr) (hdd : 0 < dd) (htt : 0 < tt)
    (hAA : 0 < AA) :
    rr * deriv (fun rr ↦ (-log (rr * (dd / m) ^ 3 * tt)) - log (AA * m ^ 2 / dd ^ 2) / m) rr = -1 := by
  have hder : HasDerivAt (fun rr ↦ (-log (rr * (dd / m) ^ 3 * tt)) - log (AA * m ^ 2 / dd ^ 2) / m) _ rr :=
    ((((hasDerivAt_id' _).mul_const ((dd / m) ^ 3)).mul_const tt).log (by positivity)).fun_neg.sub_const (log (AA * m ^ 2 / dd ^ 2) / m)
  rw [hder.deriv]
  field_simp

/-- With the other quantities fixed, the derivative of the inferred ln C with respect to the time tt to failed fraction 1 − 1/e, multiplied by tt, equals −1. -/
theorem log_mean_enhancement_sensitivity_to_lifetime (m rr dd tt AA : ℝ) (hm : 0 < m) (hrr : 0 < rr) (hdd : 0 < dd) (htt : 0 < tt)
    (hAA : 0 < AA) :
    tt * deriv (fun tt ↦ (-log (rr * (dd / m) ^ 3 * tt)) - log (AA * m ^ 2 / dd ^ 2) / m) tt = -1 := by
  have hder : HasDerivAt (fun tt ↦ (-log (rr * (dd / m) ^ 3 * tt)) - log (AA * m ^ 2 / dd ^ 2) / m) _ tt :=
    (((hasDerivAt_id' _).const_mul (rr * (dd / m) ^ 3)).log (by positivity)).fun_neg.sub_const (log (AA * m ^ 2 / dd ^ 2) / m)
  rw [hder.deriv]
  field_simp

/-- The voltages of y defective cells, each carrying (1 − q)·w, and z intact cells, each carrying w·(1 + q·y/z), add up to the column voltage (y + z)·w. -/
theorem cell_voltages_sum_to_column_voltage (q w y z : ℝ) (hq : 0 < q) (hw : 0 < w) (hy : 0 < y) (hz : 0 < z) :
    y * (1 - q) * w + z * w * (1 + q * y / z) = (y + z) * w := by
  field_simp
  ring

/-- With the other quantities fixed, the derivative of the inferred released fraction sf = f/(bb·VV·(25/12 − 1)) with respect to the voltage acceleration coefficient bb, multiplied by bb, equals −sf. -/
theorem released_fraction_sensitivity_to_voltage_acceleration (m rr dd tt AA bb VV f sf : ℝ) (hm : 0 < m) (hrr : 0 < rr) (hdd : 0 < dd) (htt : 0 < tt)
    (hAA : 0 < AA) (hbb : 0 < bb) (hVV : 0 < VV) (hne : bb * VV * (25 / 12 - 1) ≠ 0)
    (ef : f = (-log (rr * (dd / m) ^ 3 * tt)) - log (AA * m ^ 2 / dd ^ 2) / m)
    (esf : sf = f / (bb * VV * (25 / 12 - 1))) :
    bb * deriv (fun bb ↦ ((-log (rr * (dd / m) ^ 3 * tt)) - log (AA * m ^ 2 / dd ^ 2) / m) / (bb * VV * (25 / 12 - 1))) bb = -sf := by
  subst esf ef
  have hder : HasDerivAt (fun bb ↦ ((-log (rr * (dd / m) ^ 3 * tt)) - log (AA * m ^ 2 / dd ^ 2) / m) / (bb * VV * (25 / 12 - 1))) _ bb :=
    (hasDerivAt_const _ ((-log (rr * (dd / m) ^ 3 * tt)) - log (AA * m ^ 2 / dd ^ 2) / m)).fun_div (((hasDerivAt_id' _).mul_const VV).mul_const (25 / 12 - 1)) hne
  rw [hder.deriv]
  field_simp
  ring

end SensitivitiesOfBreakdownParametersInAn
